import Mathlib

/-!
# Spin-flip response in a five-orbital model of the nitrogen quartet

A nitrogen quartet model (M = 3/2) has three p orbitals and two coupled s functions. One cell (projector P), spanned by the p orbitals and inner s function, has spin moment msy and exchange energy −Js·msy²/4, with Js > 0. The α p orbitals, s_α and s_β are occupied; r_α and r_β are virtual s orbitals.

The model's ground state supplies the premises: msy = 3 + z, where z > 0 is the s pair's contribution; Dsy = Js·msy is the exchange splitting; Rsy = Dsy/(4z) is half the same-spin s-level gap. Levels lie at ∓Dsy/2 (α and β p), ∓Rsy(1+z) (s_α, r_β) and ∓Rsy(1−z) (s_β, r_α).

The flips s_α→r_β and s_β→r_α have orbital energy differences dsy and dpsy, and P matrix elements qsy = (1+z)/2 and qpsy = (1−z)/2, respectively. The symmetric p→p flip has difference Dsy and matrix element √3.
-/

open Real

namespace SpinFlipResponseInAFive

/-- The orbital energy difference Rsy(1+z) + Dsy/2 of the flips s_α→p and p→r_β equals Rsy + 3·Dsy/4. -/
theorem s_p_flip_energy_difference (z Js msy Dsy Rsy : ℝ) (hz : 0 < z) (hJs : 0 < Js) (emsy : msy = 3 + z)
    (eDsy : Dsy = Js * msy) (eRsy : Rsy = Dsy / (4 * z)) :
    Rsy * (1 + z) + Dsy / 2 = Rsy + 3 * Dsy / 4 := by
  subst eRsy eDsy emsy
  field_simp
  ring

/-- The orbital energy difference dsy = 2·Rsy(1+z) of the flip s_α→r_β equals the exchange splitting times the matrix element qsy, divided by the s-pair polarisation z. -/
theorem lowering_s_flip_energy_from_exchange_splitting (z Js msy Dsy Rsy dsy qsy : ℝ) (hz : 0 < z) (hJs : 0 < Js) (emsy : msy = 3 + z)
    (eDsy : Dsy = Js * msy) (eRsy : Rsy = Dsy / (4 * z)) (edsy : dsy = 2 * Rsy * (1 + z))
    (eqsy : qsy = (1 + z) / 2) :
    dsy = Dsy * qsy / z := by
  subst eqsy edsy eRsy eDsy emsy
  ring

/-- The orbital energy difference dpsy = 2·Rsy(1−z) of the flip s_β→r_α equals the exchange splitting times the matrix element qpsy, divided by the s-pair polarisation z. -/
theorem raising_s_flip_energy_from_exchange_splitting (z Js msy Dsy Rsy dpsy qpsy : ℝ) (hz : 0 < z) (hJs : 0 < Js) (emsy : msy = 3 + z)
    (eDsy : Dsy = Js * msy) (eRsy : Rsy = Dsy / (4 * z)) (edpsy : dpsy = 2 * Rsy * (1 - z))
    (eqpsy : qpsy = (1 - z) / 2) :
    dpsy = Dsy * qpsy / z := by
  subst eqpsy edpsy eRsy eDsy emsy
  ring

/-- For the self-consistent splitting and dpsy ≠ 0, the exchange constant Js times the zero-frequency response 3/Dsy + qsy²/dsy + qpsy²/dpsy of the three coupled flips equals 1. -/
theorem exchange_constant_times_static_response_eq_one (z Js msy Dsy Rsy dpsy dsy qpsy qsy : ℝ) (hz : 0 < z) (hJs : 0 < Js) (hne : dpsy ≠ 0)
    (emsy : msy = 3 + z) (eDsy : Dsy = Js * msy) (eRsy : Rsy = Dsy / (4 * z))
    (edpsy : dpsy = 2 * Rsy * (1 - z)) (edsy : dsy = 2 * Rsy * (1 + z))
    (eqpsy : qpsy = (1 - z) / 2) (eqsy : qsy = (1 + z) / 2) :
    Js * (3 / Dsy + qsy ^ 2 / dsy + qpsy ^ 2 / dpsy) = 1 := by
  subst eqsy eqpsy edsy edpsy eRsy eDsy emsy
  field_simp
  ring

end SpinFlipResponseInAFive
